import Mathlib

/-!
# Electron reflection where the spacing of a mesh changes

The effective-mass Schrödinger equation, with constant mass m and constant potential, is discretised along a wire by box integration. On a uniform mesh of spacing ha, a wave with mesh wave number y (phase advance y·ha per cell) has energy E = ħ²(1 − cos(y·ha))/(m·ha²) above the band edge. Its group velocity is (1/ħ)·dE/dy, and its current is this velocity times its squared amplitude.

Two uniform meshes meet at one node, and a wave arrives from the left at an energy that propagates on both. The values of sin(y·ha)/ha on the left and right meshes are x1 and x2, each m/ħ times that side's group velocity. The matching conditions at the node give the reflected amplitude r = (x1 − x2)/(x1 + x2) and the transmitted amplitude t = 2·x1/(x1 + x2). These amplitudes and the dispersion relation are taken as premises.
-/

open Real

namespace ElectronReflectionWhereTheSpacingOf

/-- For positive spacing ha and positive wave number y, the derivative with respect to y of the scaled mesh energy mE/ħ² = (1 − cos(y·ha))/ha² is sin(y·ha)/ha, which is m/ħ times the group velocity. -/
theorem mesh_dispersion_derivative (ha y : ℝ) (hha : 0 < ha) (hy : 0 < y) :
    deriv (fun y ↦ (1 - cos (y * ha)) / ha ^ 2) y = sin (y * ha) / ha := by
  have hder : HasDerivAt (fun y ↦ (1 - cos (y * ha)) / ha ^ 2) _ y :=
    (((hasDerivAt_id' _).mul_const ha).cos.const_sub 1).div_const (ha ^ 2)
  rw [hder.deriv]
  field_simp

/-- For positive x1 and x2, the transmitted fraction of the current, (x2/x1)·t² with t = 2·x1/(x1 + x2), equals one minus the reflected fraction r², with r = (x1 − x2)/(x1 + x2). -/
theorem transmitted_fraction_eq_one_sub_reflected_fraction (x1 x2 : ℝ) (hx1 : 0 < x1) (hx2 : 0 < x2) :
    x2 / x1 * (2 * x1 / (x1 + x2)) ^ 2 = 1 - ((x1 - x2) / (x1 + x2)) ^ 2 := by
  field_simp
  ring

end ElectronReflectionWhereTheSpacingOf
